import Mathlib

/-!
# Thermal hole emission from an acceptor and the Arrhenius slope of luminescence quenching

In an n-type semiconductor, free electrons recombine with holes bound to acceptors and emit light. Heating releases bound holes to the valence band, which quenches the light.

The free holes are nondegenerate, and a neutral acceptor has two spin states, an ionised one a single state. In equilibrium, hole capture and emission balance. With E_A the energy that frees a bound hole, E_F the Fermi level and E_v the valence band edge, u = E_A/(k_B T) and z = (E_F − E_v)/(k_B T).

For the quenching, the light is reduced by the factor Q, with 1/Q − 1 = C T^(3/2) exp(−E_A/(k_B T)) and C independent of temperature. Here t = k_B T is the thermal energy and ea = E_A. Up to a constant, ln(1/Q − 1) is 3/2 · log t − ea/t, and t² d/dt is the derivative with respect to −1/t.
-/

open Real

namespace ThermalHoleEmissionFromAnAcceptor

/-- The hole emission rate of a neutral acceptor, divided by the capture coefficient and the valence band's effective density of states, is exp(−E_A/(k_B T))/2. The Fermi level cancels. -/
theorem hole_emission_rate_independent_of_fermi_level (z u : ℝ) (hz : 0 < z) (hu : 0 < u) :
    exp (-z) / (2 * exp (u - z)) = exp (-u) / 2 := by
  simp only [Real.exp_add, Real.exp_sub, Real.exp_neg]
  field_simp

/-- The slope of ln(1/Q − 1) against −1/(k_B T) is the binding energy E_A plus 3/2 k_B T. -/
theorem arrhenius_slope_eq_binding_energy_add_thermal_term (t ea : ℝ) (ht : 0 < t) (hea : 0 < ea) :
    t ^ 2 * deriv (fun t ↦ 3 / 2 * log t - ea / t) t = ea + 3 * t / 2 := by
  have hder : HasDerivAt (fun t ↦ 3 / 2 * log t - ea / t) _ t :=
    (((hasDerivAt_id' _).log (by positivity)).const_mul (3 / 2)).fun_sub ((hasDerivAt_const _ ea).fun_div (hasDerivAt_id' _) (by positivity))
  rw [hder.deriv]
  field_simp
  ring

end ThermalHoleEmissionFromAnAcceptor
